import Mathlib

/-!
# Angular strain energy of a four-membered M₂X₂ ring

A ring M–X–M–X has four bonds of equal length. When it is planar it is a rhombus, so the interior angle x at an X atom and the interior angle at a neighbouring M atom add up to π. The ideal values of these angles are A0 at X and B0 at M, in radians. Each of the four interior angles costs half a force constant times its squared deviation from the ideal value, with the constant kX for an angle at X and kM for an angle at M. The angular energy is the sum of these four terms, with equal angles at like atoms. The shortfalls u and v are the ideal minus the actual angle at X and at M, respectively.
-/

open Real

namespace AngularStrainEnergyOfAFour

/-- The derivative of the planar ring's angular energy with respect to the angle at X is zero where this angle is the mean of A0 and π − B0, weighted by kX and kM. -/
theorem angular_energy_stationary_at_weighted_mean_angle (kM kX A0 B0 : ℝ) (hkM : 0 < kM) (hkX : 0 < kX) (hA0 : 0 < A0) (hB0 : 0 < B0) :
    deriv (fun x ↦ kX * (x - A0) ^ 2 + kM * (π - x - B0) ^ 2) ((kX * A0 + kM * (π - B0)) / (kX + kM)) = 0 := by
  have hder : HasDerivAt (fun x ↦ kX * (x - A0) ^ 2 + kM * (π - x - B0) ^ 2) _ ((kX * A0 + kM * (π - B0)) / (kX + kM)) :=
    ((((hasDerivAt_id' _).sub_const A0).fun_pow 2).const_mul kX).fun_add (((((hasDerivAt_id' _).const_sub π).sub_const B0).fun_pow 2).const_mul kM)
  rw [hder.deriv]
  field_simp
  ring

/-- When the angle at X is the mean of A0 and π − B0 weighted by kX and kM, the angular energy of the planar ring is kM·kX·(A0 + B0 − π)²/(kM + kX). -/
theorem angular_energy_at_weighted_mean_angle (kM kX A0 B0 : ℝ) (hkM : 0 < kM) (hkX : 0 < kX) (hA0 : 0 < A0) (hB0 : 0 < B0) :
    kX * ((kX * A0 + kM * (π - B0)) / (kX + kM) - A0) ^ 2 + kM * (π - (kX * A0 + kM * (π - B0)) / (kX + kM) - B0) ^ 2 = kM * kX * (A0 + B0 - π) ^ 2 / (kM + kX) := by
  field_simp
  ring

/-- For any shortfalls u and v, the angular energy is the sum of a term in the square of the total shortfall u + v and a term in the square of the difference between the restoring moments kX·u and kM·v. -/
theorem angular_energy_split_into_total_shortfall_and_moment_difference (kM kX u v : ℝ) (hkM : 0 < kM) (hkX : 0 < kX) :
    kX * u ^ 2 + kM * v ^ 2 = kX * kM * (u + v) ^ 2 / (kX + kM) + (kX * u - kM * v) ^ 2 / (kX + kM) := by
  field_simp
  ring

end AngularStrainEnergyOfAFour
